import Mathlib

/-!
# Adatom attachment on a terrace between two steps

On a vicinal surface, a terrace of width w runs from its ascending step at x = 0 to its descending step at x = w. Atoms arrive uniformly at rate Fl per unit area and diffuse with coefficient Df. There is no desorption, no nucleation and no crossing of a step without attachment. Both steps have the same fixed equilibrium adatom density; the density is stationary and step motion is neglected. The kinetic lengths a and b are Df divided by the kinetic coefficient for attachment to a step from its lower terrace (a, at x = 0) and from its upper terrace (b, at x = w). The adatom density in excess of equilibrium is u(x) = a·B + B·x − Fl·x²/(2·Df), with B = (Fl·w/Df)·(w/2 + b)/(w + a + b), written out in the theorems.
-/

open Real

namespace AdatomAttachmentOnATerraceBetween

/-- At the ascending step, the slope of the excess adatom density u equals u(0) divided by the kinetic length a. -/
theorem excess_density_satisfies_ascending_step_condition (w a b Fl Df : ℝ) (hw : 0 < w) (ha : 0 < a) (hb : 0 < b) (hFl : 0 < Fl) (hDf : 0 < Df) :
    deriv (fun x ↦ a * (Fl * w / Df * (w / 2 + b) / (w + a + b)) + Fl * w / Df * (w / 2 + b) / (w + a + b) * x - Fl * x ^ 2 / (2 * Df)) 0 = (a * (Fl * w / Df * (w / 2 + b) / (w + a + b)) + Fl * w / Df * (w / 2 + b) / (w + a + b) * 0 - Fl * 0 ^ 2 / (2 * Df)) / a := by
  have hder : HasDerivAt (fun x ↦ a * (Fl * w / Df * (w / 2 + b) / (w + a + b)) + Fl * w / Df * (w / 2 + b) / (w + a + b) * x - Fl * x ^ 2 / (2 * Df)) _ 0 :=
    (((hasDerivAt_id' _).const_mul (Fl * w / Df * (w / 2 + b) / (w + a + b))).const_add (a * (Fl * w / Df * (w / 2 + b) / (w + a + b)))).fun_sub ((((hasDerivAt_id' _).fun_pow 2).const_mul Fl).div_const (2 * Df))
  rw [hder.deriv]
  field_simp
  ring

/-- At the descending step, the negative slope of the excess adatom density u equals u(w) divided by the kinetic length b. -/
theorem excess_density_satisfies_descending_step_condition (w a b Fl Df : ℝ) (hw : 0 < w) (ha : 0 < a) (hb : 0 < b) (hFl : 0 < Fl) (hDf : 0 < Df) :
    -deriv (fun x ↦ a * (Fl * w / Df * (w / 2 + b) / (w + a + b)) + Fl * w / Df * (w / 2 + b) / (w + a + b) * x - Fl * x ^ 2 / (2 * Df)) w = (a * (Fl * w / Df * (w / 2 + b) / (w + a + b)) + Fl * w / Df * (w / 2 + b) / (w + a + b) * w - Fl * w ^ 2 / (2 * Df)) / b := by
  have hder : HasDerivAt (fun x ↦ a * (Fl * w / Df * (w / 2 + b) / (w + a + b)) + Fl * w / Df * (w / 2 + b) / (w + a + b) * x - Fl * x ^ 2 / (2 * Df)) _ w :=
    (((hasDerivAt_id' _).const_mul (Fl * w / Df * (w / 2 + b) / (w + a + b))).const_add (a * (Fl * w / Df * (w / 2 + b) / (w + a + b)))).fun_sub ((((hasDerivAt_id' _).fun_pow 2).const_mul Fl).div_const (2 * Df))
  rw [hder.deriv]
  field_simp
  ring

/-- For the excess density u, the diffusive flux into the ascending step, divided by the deposited flux Fl·w, is (w/2 + b)/(w + a + b). -/
theorem ascending_step_fraction_from_density_slope (w a b Fl Df : ℝ) (hw : 0 < w) (ha : 0 < a) (hb : 0 < b) (hFl : 0 < Fl) (hDf : 0 < Df) :
    Df * deriv (fun x ↦ a * (Fl * w / Df * (w / 2 + b) / (w + a + b)) + Fl * w / Df * (w / 2 + b) / (w + a + b) * x - Fl * x ^ 2 / (2 * Df)) 0 / (Fl * w) = (w / 2 + b) / (w + a + b) := by
  have hder : HasDerivAt (fun x ↦ a * (Fl * w / Df * (w / 2 + b) / (w + a + b)) + Fl * w / Df * (w / 2 + b) / (w + a + b) * x - Fl * x ^ 2 / (2 * Df)) _ 0 :=
    (((hasDerivAt_id' _).const_mul (Fl * w / Df * (w / 2 + b) / (w + a + b))).const_add (a * (Fl * w / Df * (w / 2 + b) / (w + a + b)))).fun_sub ((((hasDerivAt_id' _).fun_pow 2).const_mul Fl).div_const (2 * Df))
  rw [hder.deriv]
  field_simp
  ring

/-- The fraction (w/2 + b)/(w + a + b) of the atoms that joins the ascending step differs from one half by −(a − b)/(2(w + a + b)). -/
theorem ascending_step_fraction_minus_one_half (w a b : ℝ) (hw : 0 < w) (ha : 0 < a) (hb : 0 < b) :
    (w / 2 + b) / (w + a + b) - 1 / 2 = (-(a - b)) / (2 * (w + a + b)) := by
  field_simp
  ring

end AdatomAttachmentOnATerraceBetween
